import Mathlib

/-!
# Distance of a Tamm surface state from the band edge

A rock-salt crystal such as MgO with a (100) surface is modelled with one orbital per anion. At a fixed wavevector along the surface, the layers form a semi-infinite chain with equal site energies, except that the surface shifts the energy of the first site. Ds is the magnitude of this shift, and ts is the magnitude of the coupling between neighbouring layers; both are positive energies. A state bound to the surface exists outside the band when Ds > ts. Its energy then differs from the site energy of the inner layers by Ds + ts²/Ds, while the band edge on the same side differs from it by 2·ts. The weight of the bound state on the surface layer is 1 − ts²/Ds².
-/

open Real

namespace DistanceOfATammSurfaceState

/-- The distance of the surface state from the nearer band edge, Ds + ts²/Ds − 2·ts, equals (Ds − ts)²/Ds. -/
theorem band_edge_distance_eq_sq_div_shift (Ds ts : ℝ) (hDs : 0 < Ds) (hts : 0 < ts) :
    Ds + ts ^ 2 / Ds - 2 * ts = (Ds - ts) ^ 2 / Ds := by
  field_simp
  ring

/-- At fixed coupling, the derivative of the band-edge distance (Ds − ts)²/Ds with respect to the shift Ds is 1 − ts²/Ds², the expression for the weight on the surface layer. -/
theorem deriv_band_edge_distance_wrt_shift (Ds ts : ℝ) (hDs : 0 < Ds) (hts : 0 < ts) :
    deriv (fun Ds ↦ (Ds - ts) ^ 2 / Ds) Ds = 1 - ts ^ 2 / Ds ^ 2 := by
  have hder : HasDerivAt (fun Ds ↦ (Ds - ts) ^ 2 / Ds) _ Ds :=
    (((hasDerivAt_id' _).sub_const ts).fun_pow 2).fun_div (hasDerivAt_id' _) (by positivity)
  rw [hder.deriv]
  field_simp
  ring

/-- At fixed shift, the derivative of the band-edge distance (Ds − ts)²/Ds with respect to the coupling ts is −2·(1 − ts/Ds). -/
theorem deriv_band_edge_distance_wrt_coupling (Ds ts : ℝ) (hDs : 0 < Ds) (hts : 0 < ts) :
    deriv (fun ts ↦ (Ds - ts) ^ 2 / Ds) ts = (-2) * (1 - ts / Ds) := by
  have hder : HasDerivAt (fun ts ↦ (Ds - ts) ^ 2 / Ds) _ ts :=
    (((hasDerivAt_id' _).const_sub Ds).fun_pow 2).div_const Ds
  rw [hder.deriv]
  field_simp
  ring

end DistanceOfATammSurfaceState
